import Mathlib

/-!
# Spin–orbit coefficient and weighted mean of κ² for the radial Dirac equation

An electron moves in a spherical potential V, in Hartree atomic units. Eliminating the small component from the radial Dirac equations gives a scalar-relativistic operator plus a spin–orbit term w σ·L, where w = K′/(2r), K = 1/[1 + (E − V)/(2c²)] and a prime means d/dr.

In the first theorem, r is the radius, cc the speed of light c, and En the energy E without rest energy. The potential is V = −a·exp(−r)/r, with strength a. Vt, Kt and wt are V, K and w at r.

In the second, ll is the orbital quantum number l, taken as real. A shell has 2l states with j = l − 1/2 and Dirac quantum number κ = l, and 2l + 2 states with j = l + 1/2 and κ = −(l + 1).
-/

open Real

namespace SpinOrbitCoefficientAndWeightedMean

/-- For the screened Coulomb potential V = −a·exp(−r)/r, the spin–orbit coefficient w = K′/(2r) equals K²V′/(4c²r). Here r, a, c and E are positive and 1 + (E − V)/(2c²) is nonzero. -/
theorem spin_orbit_coefficient_for_screened_coulomb_potential (r a cc En Vt Kt wt : ℝ) (hr : 0 < r) (ha : 0 < a) (hcc : 0 < cc) (hEn : 0 < En)
    (hne : 1 + (En - Vt) / (2 * cc ^ 2) ≠ 0)
    (hne1 : 1 + (En - (-a) * exp (-r) / r) / (2 * cc ^ 2) ≠ 0)
    (eVt : Vt = (-a) * exp (-r) / r) (eKt : Kt = 1 / (1 + (En - Vt) / (2 * cc ^ 2)))
    (ewt : wt = deriv (fun r ↦ 1 / (1 + (En - (-a) * exp (-r) / r) / (2 * cc ^ 2))) r / (2 * r)) :
    wt = Kt ^ 2 * deriv (fun r ↦ (-a) * exp (-r) / r) r / (4 * cc ^ 2 * r) := by
  subst ewt eKt eVt
  have hder1 : HasDerivAt (fun r ↦ 1 / (1 + (En - (-a) * exp (-r) / r) / (2 * cc ^ 2))) _ r :=
    (hasDerivAt_const _ 1).fun_div ((((((hasDerivAt_id' _).fun_neg.exp.const_mul (-a)).fun_div (hasDerivAt_id' _) (by positivity)).const_sub En).div_const (2 * cc ^ 2)).const_add 1) hne1
  have hder2 : HasDerivAt (fun r ↦ (-a) * exp (-r) / r) _ r :=
    ((hasDerivAt_id' _).fun_neg.exp.const_mul (-a)).fun_div (hasDerivAt_id' _) (by positivity)
  rw [hder1.deriv, hder2.deriv]
  field_simp
  ring

/-- For l > 0, the mean of the two values κ² = l² and κ² = (l + 1)², weighted by their numbers of states 2l and 2l + 2, equals l(l + 1) + 1. -/
theorem degeneracy_weighted_mean_of_kappa_squared (ll : ℝ) (hll : 0 < ll) :
    (2 * ll ^ 3 + (2 * ll + 2) * (ll + 1) ^ 2) / (4 * ll + 2) = ll * (ll + 1) + 1 := by
  field_simp
  ring

end SpinOrbitCoefficientAndWeightedMean
